import Mathlib

/-!
# Layer thicknesses in the solid-phase regrowth of GaAs

In solid-phase regrowth a metal film M on GaAs first passes wholly into a ternary: xM + GaAs → MₓGaAs. An overlayer S then regrows GaAs, MₓGaAs + xS → xMS + GaAs, until ternary or overlayer runs out. The stack is planar and closed, with fixed compositions and molar volumes.

Here x counts metal atoms per formula unit of ternary; hM and hS are the deposited thicknesses of M and S; hr is a prescribed regrown thickness; VM, VS, VG, VT and VP are the molar volumes of M, S, GaAs, MₓGaAs and MS. All are positive.

The theorems are algebraic steps that take these consequences of atom conservation as given: the first stage consumes the GaAs depth hM·VG/(x·VM); full conversion to MS restores all of it and needs an overlayer at least hM·VS/VM thick; a thinner overlayer restores a proportional fraction.
-/

open Real

namespace LayerThicknessesInTheSolidPhase

/-- Inserting the metal thickness hM = x·VM·hr/VG into the regrown thickness at full conversion, hM·VG/(x·VM), gives the prescribed value hr. -/
theorem metal_thickness_for_prescribed_regrowth (x VM VG hr : ℝ) (hx : 0 < x) (hVM : 0 < VM) (hVG : 0 < VG) (hhr : 0 < hr) :
    x * VM * hr / VG * VG / (x * VM) = hr := by
  field_simp

/-- For the metal thickness hM = x·VM·hr/VG, the least overlayer thickness for full conversion, hM·VS/VM, equals x·VS·hr/VG. -/
theorem least_overlayer_for_prescribed_regrowth (x VM VS VG hr : ℝ) (hx : 0 < x) (hVM : 0 < VM) (hVS : 0 < VS) (hVG : 0 < VG)
    (hhr : 0 < hr) :
    x * VM * hr / VG * VS / VM = x * VS * hr / VG := by
  field_simp

/-- The regrown thickness for too thin an overlayer, written as the ratio of hS to the least thickness hM·VS/VM times the consumed depth hM·VG/(x·VM), equals hS·VG/(x·VS), in which the metal thickness does not appear. -/
theorem regrown_thickness_for_thin_overlayer (x hM hS VM VS VG : ℝ) (hx : 0 < x) (hhM : 0 < hM) (hhS : 0 < hS) (hVM : 0 < VM)
    (hVS : 0 < VS) (hVG : 0 < VG) :
    hS / (hM * VS / VM) * hM * VG / (x * VM) = hS * VG / (x * VS) := by
  field_simp

/-- The reaction volumes VT − x·VM − VG and x·VP + VG − VT − x·VS of the two stages, each multiplied by the extent per unit area at full conversion, hM/(x·VM), add up to the change in stack height hM·(VP − VM − VS)/VM. The molar volumes of the ternary and of GaAs cancel. -/
theorem stack_height_change_at_full_conversion (x hM VM VS VG VT VP : ℝ) (hx : 0 < x) (hhM : 0 < hM) (hVM : 0 < VM) (hVS : 0 < VS)
    (hVG : 0 < VG) (hVT : 0 < VT) (hVP : 0 < VP) :
    hM / (x * VM) * (VT - x * VM - VG) + hM / (x * VM) * (x * VP + VG - VT - x * VS) = hM * (VP - VM - VS) / VM := by
  field_simp
  ring

end LayerThicknessesInTheSolidPhase
